import Mathlib

/-!
# Octahedral e_g orbitals, distortion coordinates and the lower E × e surface

A transition-metal ion at the origin has six clamped ligands at ±dx, ±dy, ±dz on the Cartesian axes, with mean bond length dbar. The distortion coordinates are q2 = dx − dy and q3 = (2dz − dx − dy)/√3. One electron occupies the e_g doublet. Its coordinates x, y, z are taken positive, and r2 = x² + y² + z². The angular parts of the orbitals 3z²−r² and x²−y² are uf = Nn(3z² − r2)/r2 and vf = √3·Nn(x² − y²)/r2, with normalisation Nn = √(5/(16π)). Linear E × e coupling with constant gs > 0 shifts the two levels by ±gs·rs, where rs = √(q2² + q3²) is the distortion amplitude. Adding the elastic energy Ks·rs²/2, with force constant Ks > 0, gives the lower adiabatic surface Ks·rs²/2 − gs·rs, measured from the undistorted e_g level at fixed dbar.
-/

open Real

namespace OctahedralEGOrbitalsDistortionCoordinates

/-- The bond length along x deviates from the mean bond length by q2/2 − q3/(2√3). -/
theorem x_bond_deviation_in_distortion_coordinates (dx dy dz dbar q2 q3 : ℝ) (hdx : 0 < dx) (hdy : 0 < dy) (hdz : 0 < dz)
    (edbar : dbar = (dx + dy + dz) / 3) (eq2 : q2 = dx - dy)
    (eq3 : q3 = (2 * dz - dx - dy) / √3) :
    dx - dbar = q2 / 2 - q3 / (2 * √3) := by
  subst eq3 eq2 edbar
  field_simp
  rw [Real.sq_sqrt (by positivity)]
  ring

/-- The bond length along y deviates from the mean bond length by −q2/2 − q3/(2√3). -/
theorem y_bond_deviation_in_distortion_coordinates (dx dy dz dbar q2 q3 : ℝ) (hdx : 0 < dx) (hdy : 0 < dy) (hdz : 0 < dz)
    (edbar : dbar = (dx + dy + dz) / 3) (eq2 : q2 = dx - dy)
    (eq3 : q3 = (2 * dz - dx - dy) / √3) :
    dy - dbar = (-q2) / 2 - q3 / (2 * √3) := by
  subst eq3 eq2 edbar
  field_simp
  rw [Real.sq_sqrt (by positivity)]
  ring

/-- The bond length along z deviates from the mean bond length by q3/√3. -/
theorem z_bond_deviation_in_distortion_coordinates (dx dy dz dbar q3 : ℝ) (hdx : 0 < dx) (hdy : 0 < dy) (hdz : 0 < dz)
    (edbar : dbar = (dx + dy + dz) / 3) (eq3 : q3 = (2 * dz - dx - dy) / √3) :
    dz - dbar = q3 / √3 := by
  subst eq3 edbar
  field_simp
  rw [Real.sq_sqrt (by positivity)]
  ring

/-- The summed squared displacement of the six ligands from the regular octahedron of bond length dbar equals q2² + q3². -/
theorem summed_squared_ligand_displacement_eq_q2_sq_add_q3_sq (dx dy dz dbar q2 q3 : ℝ) (hdx : 0 < dx) (hdy : 0 < dy) (hdz : 0 < dz)
    (edbar : dbar = (dx + dy + dz) / 3) (eq2 : q2 = dx - dy)
    (eq3 : q3 = (2 * dz - dx - dy) / √3) :
    2 * ((dx - dbar) ^ 2 + (dy - dbar) ^ 2 + (dz - dbar) ^ 2) = q2 ^ 2 + q3 ^ 2 := by
  subst eq3 eq2 edbar
  field_simp
  rw [Real.sq_sqrt (by positivity)]
  ring

/-- The angular part of the orbital 3x²−r² equals −uf/2 + (√3/2)·vf. -/
theorem orbital_3x2_minus_r2_in_eg_basis (x y z Nn r2 uf vf : ℝ) (hx : 0 < x) (hy : 0 < y) (hz : 0 < z)
    (eNn : Nn = √(5 / (16 * π))) (er2 : r2 = x ^ 2 + y ^ 2 + z ^ 2)
    (euf : uf = Nn * (3 * z ^ 2 - r2) / r2) (evf : vf = √3 * Nn * (x ^ 2 - y ^ 2) / r2) :
    Nn * (3 * x ^ 2 - r2) / r2 = (-uf) / 2 + √3 / 2 * vf := by
  subst evf euf er2 eNn
  field_simp
  rw [Real.sq_sqrt (by positivity)]
  ring

/-- The angular part of the orbital 3y²−r² equals −uf/2 − (√3/2)·vf. -/
theorem orbital_3y2_minus_r2_in_eg_basis (x y z Nn r2 uf vf : ℝ) (hx : 0 < x) (hy : 0 < y) (hz : 0 < z)
    (eNn : Nn = √(5 / (16 * π))) (er2 : r2 = x ^ 2 + y ^ 2 + z ^ 2)
    (euf : uf = Nn * (3 * z ^ 2 - r2) / r2) (evf : vf = √3 * Nn * (x ^ 2 - y ^ 2) / r2) :
    Nn * (3 * y ^ 2 - r2) / r2 = (-uf) / 2 - √3 / 2 * vf := by
  subst evf euf er2 eNn
  field_simp
  rw [Real.sq_sqrt (by positivity)]
  ring

/-- The derivative of the lower adiabatic surface with respect to the distortion amplitude rs vanishes at rs = gs/Ks. -/
theorem lower_surface_stationary_at_coupling_over_force_constant (gs Ks : ℝ) (hgs : 0 < gs) (hKs : 0 < Ks) :
    deriv (fun rs ↦ Ks * rs ^ 2 / 2 - gs * rs) (gs / Ks) = 0 := by
  have hder : HasDerivAt (fun rs ↦ Ks * rs ^ 2 / 2 - gs * rs) _ (gs / Ks) :=
    ((((hasDerivAt_id' _).fun_pow 2).const_mul Ks).div_const 2).fun_sub ((hasDerivAt_id' _).const_mul gs)
  rw [hder.deriv]
  grind

/-- At the distortion amplitude gs/Ks, the lower adiabatic surface has the energy −gs²/(2Ks). -/
theorem lower_surface_energy_at_stationary_amplitude (gs Ks : ℝ) (hgs : 0 < gs) (hKs : 0 < Ks) :
    Ks * (gs / Ks) ^ 2 / 2 - gs * (gs / Ks) = (-gs ^ 2) / (2 * Ks) := by
  field_simp
  ring

/-- The combination (√3/2)·uf + vf/2 equals √3·Nn(z² − y²)/r2, the angular part of the orbital z²−y². -/
theorem orbital_z2_minus_y2_in_eg_basis (x y z Nn r2 uf vf : ℝ) (hx : 0 < x) (hy : 0 < y) (hz : 0 < z)
    (eNn : Nn = √(5 / (16 * π))) (er2 : r2 = x ^ 2 + y ^ 2 + z ^ 2)
    (euf : uf = Nn * (3 * z ^ 2 - r2) / r2) (evf : vf = √3 * Nn * (x ^ 2 - y ^ 2) / r2) :
    √3 / 2 * uf + vf / 2 = √3 * Nn * (z ^ 2 - y ^ 2) / r2 := by
  subst evf euf er2 eNn
  ring

end OctahedralEGOrbitalsDistortionCoordinates
